import Mathlib

/-!
# Saddle energy and parameter inversion for a half-prolate reverse domain in a ferroelectric

A reverse domain stands on an electrode of a ferroelectric capacitor as half a slender prolate spheroid. Its energy relative to the unreversed layer is modelled as −A·radius²·length + B·radius·length + C·radius⁴/length, with base radius, length along the polar axis and constant depolarisation coefficient C. Here A = 4πPf/3 and B = π²g/2, where P is the magnitude of the polarisation, f that of the opposing field and g the wall energy per area.

The saddle of this energy has base radius rs (rp when written in terms of P, f and g) and length ls. Conversely, a given saddle radius r and barrier w at field f yield the depolarisation coefficient Cf. The small errors of ln P, ln r and ln w are dp, dr and du. At fixed field the barrier is proportional to g³C^(1/2)P^(−5/2).
-/

open Real

namespace SaddleEnergyAndParameterInversionFor

/-- At the base radius rs and length ls of the saddle, the energy of the domain equals one third of its wall energy term B·rs·ls. -/
theorem energy_at_saddle_eq_third_of_wall_energy (A B C rs ls : ℝ) (hA : 0 < A) (hB : 0 < B) (hC : 0 < C) (ers : rs = 5 * B / (6 * A))
    (els : ls = (√rs) ^ 3 * √(6 * C / B)) :
    (-A) * rs ^ 2 * ls + B * rs * ls + C * rs ^ 4 / ls = B * rs * ls / 3 := by
  subst els ers
  grind

/-- The wall energy per area equals 16/(5π) times the product of polarisation, field and saddle radius. -/
theorem wall_energy_from_saddle_radius (P f g rp : ℝ) (hP : 0 < P) (hf : 0 < f) (hg : 0 < g)
    (erp : rp = 5 * (π ^ 2 * g / 2) / (6 * (4 * π * P * f / 3))) :
    16 * P * f * rp / (5 * π) = g := by
  subst erp
  field_simp
  ring

/-- The logarithmic derivative of the inferred depolarisation coefficient with respect to the polarisation is −1 when saddle radius, barrier and field are held fixed. -/
theorem depolarisation_coefficient_log_sensitivity_to_polarisation (r P f w Cf : ℝ) (hr : 0 < r) (hP : 0 < P) (hf : 0 < f) (hw : 0 < w)
    (eCf : Cf = 15 * w ^ 2 / (16 * π * P * f * r ^ 6)) :
    P * deriv (fun P ↦ 15 * w ^ 2 / (16 * π * P * f * r ^ 6)) P / Cf = -1 := by
  subst eCf
  have hder : HasDerivAt (fun P ↦ 15 * w ^ 2 / (16 * π * P * f * r ^ 6)) _ P :=
    (hasDerivAt_const _ (15 * w ^ 2)).fun_div ((((hasDerivAt_id' _).const_mul (16 * π)).mul_const f).mul_const (r ^ 6)) (by positivity)
  rw [hder.deriv]
  field_simp
  ring

/-- When the first-order logarithmic errors of wall energy, depolarisation coefficient and polarisation are combined into that of the barrier at fixed field, the contributions dp and dr cancel and only du remains. -/
theorem fixed_field_barrier_error_eq_barrier_data_error (dp dr du : ℝ) :
    3 * (dp + dr) + (2 * du - dp - 6 * dr) / 2 - 5 * dp / 2 = du := by
  ring

end SaddleEnergyAndParameterInversionFor
